import Mathlib

/-!
# Time-dependent Stokes shift in a one-coordinate solvent model with unequal curvatures

A dye's emission frequency relaxes after sudden excitation from ground-state equilibrium. One classical solvent coordinate x moves on the excited surface βV_e = βE+x²/2 or the ground surface βV_g = (1−b)x²/2−ax, with β = 1/(k_BT), constant E, a>0 and curvature difference 0≤b<1. It obeys Langevin dynamics with friction 2ω, where ω is the excited-well frequency; u = ωt is dimensionless time.

The normalised Stokes shift S, its two-term cumulant approximation S₂ and the normalised excited-state energy-gap correlation C_e all have the form G(p,r) = (p+rp²)/(1+r), where p = (1+u)exp(−u). Their respective ratios r are r_S = r_e+b/(2(1−b)), r₂ = r_e+b/(2(1+b)) and r_e = b²/(2a²); rr is the ratio of a second such curve. On the ground surface, the normalised autocorrelation of the fluctuations of x is φ_g(u) = exp(−u)[cosh(√b·u)+sinh(√b·u)/√b]. These forms are taken as given.
-/

open Real

namespace TimeDependentStokesShiftInA

/-- For b > 0 and b ≠ 1, the difference r_S − r₂ = b/(2(1−b)) − b/(2(1+b)) between the ratios of the Stokes shift and of its two-term approximation equals b²/(1−b²). -/
theorem ratio_error_of_two_term_approximation (b : ℝ) (hb : 0 < b) (hne : 2 * (1 - b) ≠ 0) (hne1 : 1 - b ^ 2 ≠ 0) :
    b / (2 * (1 - b)) - b / (2 * (1 + b)) = b ^ 2 / (1 - b ^ 2) := by
  grind

/-- At the same p > 0, two relaxation curves with positive ratios r and rr differ by G(p,r) − G(p,rr) = (rr−r)p(1−p)/((1+r)(1+rr)). -/
theorem difference_of_two_relaxation_curves (r rr p : ℝ) (hr : 0 < r) (hrr : 0 < rr) (hp : 0 < p) :
    (p + r * p ^ 2) / (1 + r) - (p + rr * p ^ 2) / (1 + rr) = (rr - r) * p * (1 - p) / ((1 + r) * (1 + rr)) := by
  field_simp
  ring

/-- For b > 0, the derivative of the ground-surface coordinate correlation φ_g with respect to u = ωt vanishes at u = 0. -/
theorem ground_coordinate_correlation_initial_slope_zero (b : ℝ) (hb : 0 < b) :
    deriv (fun u ↦ exp (-u) * (cosh (√b * u) + sinh (√b * u) / √b)) 0 = 0 := by
  have hder : HasDerivAt (fun u ↦ exp (-u) * (cosh (√b * u) + sinh (√b * u) / √b)) _ 0 :=
    (hasDerivAt_id' _).fun_neg.exp.fun_mul (((hasDerivAt_id' _).const_mul (√b)).cosh.fun_add (((hasDerivAt_id' _).const_mul (√b)).sinh.div_const (√b)))
  rw [hder.deriv]
  simp only [Real.sinh_eq, Real.cosh_eq, Real.tanh_eq_sinh_div_cosh]
  field_simp
  ring

end TimeDependentStokesShiftInA
